import Mathlib

/-!
# Rutherford scattering with a constant screening shift

A positive ion scatters classically and elastically from a nucleus whose repulsion is screened by electrons. The model potential energy is k/r − V₁ for r < R = k/V₁ and zero outside, where k/r is the bare Coulomb energy of the two nuclei and V₁ > 0 is the constant lowering by screening. In the centre-of-mass frame, E is the kinetic energy of relative motion before the collision, θ the scattering angle and b the impact parameter.

The symbols are x = V₁/E, d = k/E (a length), u = sin²(θ/2) and bsq = b². The symbol ratio is the screened cross-section per unit solid angle divided by the Rutherford value d²/(16u²) at the same E and θ. The screened cross-section is −(1/4) d(b²)/du.
-/

open Real

namespace RutherfordScatteringWithAConstantScreening

/-- The squared impact parameter b² = d²(1 − u)/(4(1 + x)u + x²) satisfies the squared deflection law of the screened potential, tan²(θ/2) = (d² − x²b²)/(b²(2 + x)²), with tan²(θ/2) written as u/(1 − u). -/
theorem impact_parameter_sq_satisfies_deflection_law (x d u bsq : ℝ) (hx : 0 < x) (hd : 0 < d) (hu : 0 < u) (hne : bsq * (2 + x) ^ 2 ≠ 0)
    (hne1 : 1 - u ≠ 0) (ebsq : bsq = d ^ 2 * (1 - u) / (4 * (1 + x) * u + x ^ 2)) :
    (d ^ 2 - x ^ 2 * bsq) / (bsq * (2 + x) ^ 2) = u / (1 - u) := by
  subst ebsq
  field_simp
  ring

/-- The screened cross-section, computed as −1/4 times the derivative of b² with respect to u, equals the Rutherford cross-section d²/(16u²) times the screening correction (1 + x/2)²/(1 + x + x²/(4u))². -/
theorem screened_cross_section_eq_rutherford_mul_ratio (x d u ratio : ℝ) (hx : 0 < x) (hd : 0 < d) (hu : 0 < u)
    (eratio : ratio = (1 + x / 2) ^ 2 / (1 + x + x ^ 2 / (4 * u)) ^ 2) :
    (-deriv (fun u ↦ d ^ 2 * (1 - u) / (4 * (1 + x) * u + x ^ 2)) u) / 4 = d ^ 2 / (16 * u ^ 2) * ratio := by
  subst eratio
  have hder : HasDerivAt (fun u ↦ d ^ 2 * (1 - u) / (4 * (1 + x) * u + x ^ 2)) _ u :=
    (((hasDerivAt_id' _).const_sub 1).const_mul (d ^ 2)).fun_div (((hasDerivAt_id' _).const_mul (4 * (1 + x))).add_const (x ^ 2)) (by positivity)
  rw [hder.deriv]
  field_simp
  ring

end RutherfordScatteringWithAConstantScreening
